import Mathlib

/-!
# The Joy–Luo correction to the Bethe stopping power: its logarithm and derivatives

A nonrelativistic electron of kinetic energy En slows down continuously in a homogeneous medium of mean excitation energy Jj. The Bethe stopping power (energy lost per unit path) is (2πe⁴nZ/En)·log(gg·En/Jj). Here n is the atom density, Z the atomic number, e² the squared elementary charge divided by 4πε₀, log the natural logarithm and gg = √(exp(1)/2); the theorems allow any positive gg.

The Joy–Luo correction replaces Jj by Jj/(1 + kk·Jj/En), where kk is a dimensionless, energy-independent constant. The resulting stopping power S is taken as the model at every positive energy; its logarithmic factor is called the stopping logarithm.

With the reduced energy x = gg·En/Jj and the reduced correction constant a = gg·kk, the stopping logarithm is log(x + a), and S = S₀·f, where S₀ = 2πe⁴nZ·gg/Jj and f = log(x + a)/x is the reduced stopping power.
-/

open Real

namespace TheJoyLuoCorrectionToThe

/-- For positive En, Jj, kk and gg, replacing Jj by Jj/(1 + kk·Jj/En) turns the argument gg·En/Jj of the Bethe logarithm into gg·(En/Jj + kk). -/
theorem joy_luo_argument_of_stopping_logarithm (En Jj kk gg : ℝ) (hEn : 0 < En) (hJj : 0 < Jj) (hkk : 0 < kk) (hgg : 0 < gg) :
    gg * En / (Jj / (1 + kk * Jj / En)) = gg * (En / Jj + kk) := by
  field_simp

/-- For a > 0, the derivative of the stopping logarithm log(x + a) with respect to the reduced energy x equals 1/a at x = 0. -/
theorem stopping_logarithm_slope_at_zero_energy (a : ℝ) (ha : 0 < a) :
    deriv (fun x ↦ log (x + a)) 0 = 1 / a := by
  have hder : HasDerivAt (fun x ↦ log (x + a)) _ 0 :=
    ((hasDerivAt_id' _).add_const a).log (by positivity)
  rw [hder.deriv]
  ring

/-- For positive x and a, x² times the derivative of the reduced stopping power log(x + a)/x with respect to x equals x/(x + a) − log(x + a). -/
theorem reduced_stopping_power_scaled_slope (x a : ℝ) (hx : 0 < x) (ha : 0 < a) :
    x ^ 2 * deriv (fun x ↦ log (x + a) / x) x = x / (x + a) - log (x + a) := by
  have hder : HasDerivAt (fun x ↦ log (x + a) / x) _ x :=
    (((hasDerivAt_id' _).add_const a).log (by positivity)).fun_div (hasDerivAt_id' _) (by positivity)
  rw [hder.deriv]
  field_simp

/-- For positive x and a, the scaled slope x²·∂f/∂x = x/(x + a) − log(x + a) has the derivative −x/(x + a)² with respect to x. -/
theorem derivative_of_scaled_slope (x a : ℝ) (hx : 0 < x) (ha : 0 < a) :
    deriv (fun x ↦ x / (x + a) - log (x + a)) x = (-x) / (x + a) ^ 2 := by
  have hder : HasDerivAt (fun x ↦ x / (x + a) - log (x + a)) _ x :=
    ((hasDerivAt_id' _).fun_div ((hasDerivAt_id' _).add_const a) (by positivity)).fun_sub (((hasDerivAt_id' _).add_const a).log (by positivity))
  rw [hder.deriv]
  field_simp
  ring

/-- For positive En, Jj, kk and gg, the derivative of the stopping logarithm with respect to kk, at fixed En and Jj, is gg/(gg·En/Jj + gg·kk), that is, gg/(x + a). -/
theorem stopping_logarithm_sensitivity_to_correction_constant (En Jj kk gg : ℝ) (hEn : 0 < En) (hJj : 0 < Jj) (hkk : 0 < kk) (hgg : 0 < gg) :
    deriv (fun kk ↦ log (gg * (En / Jj + kk))) kk = gg / (gg * En / Jj + gg * kk) := by
  have hder : HasDerivAt (fun kk ↦ log (gg * (En / Jj + kk))) _ kk :=
    (((hasDerivAt_id' _).const_add (En / Jj)).const_mul gg).log (by positivity)
  rw [hder.deriv]
  ring

/-- For positive En, Jj, kk and gg, Jj times the derivative of the stopping logarithm with respect to Jj, at fixed En and kk, is −(gg·En/Jj)/(gg·En/Jj + gg·kk), that is, −x/(x + a). -/
theorem stopping_logarithm_sensitivity_to_excitation_energy (En Jj kk gg : ℝ) (hEn : 0 < En) (hJj : 0 < Jj) (hkk : 0 < kk) (hgg : 0 < gg) :
    Jj * deriv (fun Jj ↦ log (gg * (En / Jj + kk))) Jj = (-(gg * En / Jj)) / (gg * En / Jj + gg * kk) := by
  have hder : HasDerivAt (fun Jj ↦ log (gg * (En / Jj + kk))) _ Jj :=
    ((((hasDerivAt_const _ En).fun_div (hasDerivAt_id' _) (by positivity)).add_const kk).const_mul gg).log (by positivity)
  rw [hder.deriv]
  field_simp
  ring

end TheJoyLuoCorrectionToThe
